import Mathlib

/-!
# Ligand loss per metal when precursors compete for surface hydroxyls

Diethylzinc reacts irreversibly with a hydroxylated oxide. Each hydroxyl captures a precursor at constant rate av, releasing one ligand and leaving a singly bound metal. This loses its second ligand to another hydroxyl at the mean-field rate kv·m·h per area. The densities h of hydroxyls and m of singly bound metals start at h₀ and 0 and obey dh/dt = −(av+kv·m)h and dm/dt = (av−kv·m)h.

The variable tau is the accumulated hydroxyl exposure ∫h dt, and uu = kv·tau is its dimensionless form. K = kv·h₀/av is the competition parameter. The density of attached metals is av·tau. In the theorems on ligand loss per metal, uu takes its final value, at which the hydroxyls are consumed and K = 2uu−1+exp(−uu). The quantities av, kv, tau, uu and K are taken as positive.
-/

open Real

namespace LigandLossPerMetalWhenPrecursors

/-- The density of singly bound metals m = (av/kv)(1 − exp(−kv·tau)) satisfies dm/dtau = av − kv·m. -/
theorem singly_bound_density_solves_rate_equation (av kv tau : ℝ) (hav : 0 < av) (hkv : 0 < kv) (htau : 0 < tau) :
    deriv (fun tau ↦ av / kv * (1 - exp ((-kv) * tau))) tau = av - kv * (av / kv) * (1 - exp ((-kv) * tau)) := by
  have hder : HasDerivAt (fun tau ↦ av / kv * (1 - exp ((-kv) * tau))) _ tau :=
    (((hasDerivAt_id' _).const_mul (-kv)).exp.const_sub 1).const_mul (av / kv)
  rw [hder.deriv]
  field_simp
  ring

/-- For the hydroxyl density h = (av/kv)(K − 2uu + 1 − exp(−uu)), the derivative dh/duu multiplied by kv·h, which is duu/dt, equals −(av + kv·m)h, where kv·m = av(1 − exp(−uu)). -/
theorem hydroxyl_density_solves_rate_equation (av kv uu K : ℝ) (hav : 0 < av) (hkv : 0 < kv) (huu : 0 < uu) (hK : 0 < K) :
    deriv (fun uu ↦ av / kv * (K - 2 * uu + 1 - exp (-uu))) uu * av * (K - 2 * uu + 1 - exp (-uu)) = (-(av + av * (1 - exp (-uu)))) * (av / kv) * (K - 2 * uu + 1 - exp (-uu)) := by
  have hder : HasDerivAt (fun uu ↦ av / kv * (K - 2 * uu + 1 - exp (-uu))) _ uu :=
    (((((hasDerivAt_id' _).const_mul 2).const_sub K).add_const 1).fun_sub (hasDerivAt_id' _).fun_neg.exp).const_mul (av / kv)
  rw [hder.deriv]
  ring

/-- The final ligand loss per metal from the hydroxyl count, K/uu with K = 2uu − 1 + exp(−uu), equals the expression from the ligand count, 2 − (1 − exp(−uu))/uu. -/
theorem hydroxyl_count_and_ligand_count_agree (uu : ℝ) (huu : 0 < uu) :
    (2 * uu - 1 + exp (-uu)) / uu = 2 - (1 - exp (-uu)) / uu := by
  field_simp
  ring

/-- The derivative of the ligand loss per metal, 2 − (1 − exp(−uu))/uu, with respect to the final dimensionless exposure uu is (1 − (1 + uu)·exp(−uu))/uu². -/
theorem derivative_of_ligand_loss_in_final_exposure (uu : ℝ) (huu : 0 < uu) :
    deriv (fun uu ↦ 2 - (1 - exp (-uu)) / uu) uu = (1 - (1 + uu) * exp (-uu)) / uu ^ 2 := by
  have hder : HasDerivAt (fun uu ↦ 2 - (1 - exp (-uu)) / uu) _ uu :=
    (((hasDerivAt_id' _).fun_neg.exp.const_sub 1).fun_div (hasDerivAt_id' _) (by positivity)).const_sub 2
  rw [hder.deriv]
  ring

end LigandLossPerMetalWhenPrecursors
